import Mathlib

/-!
# Spring constant and resonance radius of a gas bubble with surface tension

A spherical gas bubble oscillates in an unbounded, incompressible, inviscid liquid. The gas pressure is uniform and the surface tension sg is constant. P is the static pressure far from the bubble, r the bubble radius and b its equilibrium value. The spring constant is the second derivative of the potential energy with respect to r, taken at r = b.

For resonance, the bubble holds a fixed amount of gas with constant polytropic exponent κ > 1/3. R_M is the radius that would be resonant at the drive frequency without surface tension, and y = b/R_M is the scaled equilibrium radius. The resonance condition for small oscillations is y³ − y = s, with the dimensionless parameter s = 2·sg·(3κ − 1)/(3κ·P·R_M).
-/

open Real

namespace SpringConstantAndResonanceRadiusOf

/-- If the gas pressure is held at its equilibrium value P + 2·sg/b while the radius changes, the spring constant of the bubble at radius b is −8π·sg. -/
theorem spring_constant_at_fixed_gas_pressure (b P sg : ℝ) (hb : 0 < b) (hP : 0 < P) (hsg : 0 < sg) :
    deriv (fun r ↦ 4 * π * r ^ 2 * (P + 2 * sg / r - (P + 2 * sg / b))) b = (-8) * π * sg := by
  have hder : HasDerivAt (fun r ↦ 4 * π * r ^ 2 * (P + 2 * sg / r - (P + 2 * sg / b))) _ b :=
    (((hasDerivAt_id' _).fun_pow 2).const_mul (4 * π)).fun_mul ((((hasDerivAt_const _ (2 * sg)).fun_div (hasDerivAt_id' _) (by positivity)).const_add P).sub_const (P + 2 * sg / b))
  rw [hder.deriv]
  field_simp
  ring

/-- At the scaled radius y = 1 + s/2, the left side y³ − y of the resonance condition equals s + 3s²/4 + s³/8. -/
theorem resonance_cubic_at_one_add_half_s (s : ℝ) (hs : 0 < s) :
    (1 + s / 2) ^ 3 - (1 + s / 2) = s + 3 * s ^ 2 / 4 + s ^ 3 / 8 := by
  ring

end SpringConstantAndResonanceRadiusOf
